import Mathlib

/-!
# Logarithmic corrections at a four-dimensional critical point with an n-component order parameter

An n-component order parameter φ in four dimensions has action density ½(∇φ)² + ½rφ² + u(φ²)², weak coupling u and cutoff 1. With s = φ², integrating out a thin shell of wave numbers changes the potential, per unit logarithmic thickness, by (K/2)[ln(1+r+12us) + (n−1)ln(1+r+4us)], where K stands for 1/(8π²). After shells of total logarithmic thickness l, the truncated flow is du/dl = −Bs·u², dτ/dl = (2−As·u)τ. Here As = 4(n+2)K, Bs = 4(n+8)K, and τ is the distance of r from its critical value. Initially u = v and τ = t. Further, Qs = 1+Bs·v·l and ax = (n+2)/(n+8). For t > 0 the flow stops at τ = 1, where ln t = −2l + ax·ln Qs and the correlation length is e^l. The theorems take r, u, K, n, l and v positive.
-/

open Real

namespace LogarithmicCorrectionsAtAFourDimensional

/-- At φ = 0, the change of the potential per unit shell thickness is nK·ln(1+r)/2. -/
theorem shell_contribution_at_zero_field (r u K n : ℝ) (hr : 0 < r) (hu : 0 < u) (hK : 0 < K) (hn : 0 < n) :
    K / 2 * (log (1 + r + 12 * u * 0) + (n - 1) * log (1 + r + 4 * u * 0)) = n * K * log (1 + r) / 2 := by
  ring

/-- The correction to r per unit shell thickness, which is twice the derivative of the shell contribution with respect to s = φ² at s = 0, equals As·u/(1+r). -/
theorem shell_correction_to_quadratic_coefficient (r u K n As : ℝ) (hr : 0 < r) (hu : 0 < u) (hK : 0 < K) (hn : 0 < n)
    (eAs : As = 4 * (n + 2) * K) :
    2 * deriv (fun s ↦ K / 2 * (log (1 + r + 12 * u * s) + (n - 1) * log (1 + r + 4 * u * s))) 0 = As * u / (1 + r) := by
  subst eAs
  have hder : HasDerivAt (fun s ↦ K / 2 * (log (1 + r + 12 * u * s) + (n - 1) * log (1 + r + 4 * u * s))) _ 0 :=
    (((((hasDerivAt_id' _).const_mul (12 * u)).const_add (1 + r)).log (by positivity)).fun_add (((((hasDerivAt_id' _).const_mul (4 * u)).const_add (1 + r)).log (by positivity)).const_mul (n - 1))).const_mul (K / 2)
  rw [hder.deriv]
  ring

/-- The running coupling u(l) = v/Qs satisfies du/dl = −Bs·u². -/
theorem running_coupling_solves_truncated_flow (K n l v Bs Qs : ℝ) (hK : 0 < K) (hn : 0 < n) (hl : 0 < l) (hv : 0 < v)
    (eBs : Bs = 4 * (n + 8) * K) (eQs : Qs = 1 + Bs * v * l) :
    deriv (fun l ↦ v / (1 + 4 * (n + 8) * K * v * l)) l = (-Bs) * (v / Qs) ^ 2 := by
  subst eQs eBs
  have hder : HasDerivAt (fun l ↦ v / (1 + 4 * (n + 8) * K * v * l)) _ l :=
    (hasDerivAt_const _ v).fun_div (((hasDerivAt_id' _).const_mul (4 * (n + 8) * K * v)).const_add 1) (by positivity)
  rw [hder.deriv]
  field_simp
  ring

/-- The exponent (1−ax)/2, the power of Qs in the spontaneous order parameter, equals 3/(n+8). -/
theorem order_parameter_log_exponent_eq (n ax : ℝ) (hn : 0 < n) (eax : ax = (n + 2) / (n + 8)) :
    (1 - ax) / 2 = 3 / (n + 8) := by
  subst eax
  field_simp
  ring

/-- The exponent 1−2·ax, the power of Qs in the specific heat, equals (4−n)/(n+8). -/
theorem specific_heat_log_exponent_eq (n ax : ℝ) (hn : 0 < n) (eax : ax = (n + 2) / (n + 8)) :
    1 - 2 * ax = (4 - n) / (n + 8) := by
  subst eax
  field_simp
  ring

/-- The effective correlation-length exponent −1/(d ln t/dl), with ln t = −2l + ax·ln Qs, equals 1/(2 − As·u) at the running coupling u = v/Qs, provided the denominators are nonzero. -/
theorem effective_correlation_length_exponent_eq (K n l v As Bs Qs : ℝ) (hK : 0 < K) (hn : 0 < n) (hl : 0 < l) (hv : 0 < v)
    (hne : deriv (fun l ↦ (-2) * l + (n + 2) / (n + 8) * log (1 + 4 * (n + 8) * K * v * l)) l ≠ 0)
    (hne1 : 2 - As * v / Qs ≠ 0) (eAs : As = 4 * (n + 2) * K) (eBs : Bs = 4 * (n + 8) * K)
    (eQs : Qs = 1 + Bs * v * l) :
    (-1) / deriv (fun l ↦ (-2) * l + (n + 2) / (n + 8) * log (1 + 4 * (n + 8) * K * v * l)) l = 1 / (2 - As * v / Qs) := by
  subst eQs eBs eAs
  have hder : HasDerivAt (fun l ↦ (-2) * l + (n + 2) / (n + 8) * log (1 + 4 * (n + 8) * K * v * l)) _ l :=
    ((hasDerivAt_id' _).const_mul (-2)).fun_add (((((hasDerivAt_id' _).const_mul (4 * (n + 8) * K * v)).const_add 1).log (by positivity)).const_mul ((n + 2) / (n + 8)))
  rw [hder.deriv]
  grind

end LogarithmicCorrectionsAtAFourDimensional
